import Mathlib

/-!
# Level gaps and high-temperature behaviour of a spin pair with biquadratic exchange

Two equal spins sp are coupled by the energy J S₁·S₂ + K (S₁·S₂)², with dimensionless spin operators, J and K positive, and no anisotropy or applied field. St is the total spin of a level; xS and xm are the values of S₁·S₂ at total spin St and St − 1. In the gap formula, j is J and k is K.

The thermal theorems concern two spins 1. There k is the ratio K/J, and y is J/(k_B T), with k_B the Boltzmann constant and T the temperature. The quotient of exponentials is M = ⟨(S₁ + S₂)²⟩, the thermal mean of the squared total spin. Its exponents contain the triplet and quintet energies above the singlet, 1 − 3k and 3 − 3k in units of J.
-/

open Real

namespace LevelGapsAndHighTemperatureBehaviour

/-- The energy of the level with total spin St minus that of the level with total spin St − 1 is St·(j + k·(St² − 2sp(sp + 1))). -/
theorem gap_between_adjacent_total_spin_levels (j k St sp xS xm : ℝ) (hj : 0 < j) (hk : 0 < k) (hSt : 0 < St) (hsp : 0 < sp)
    (exS : xS = (St * (St + 1) - 2 * sp * (sp + 1)) / 2)
    (exm : xm = ((St - 1) * St - 2 * sp * (sp + 1)) / 2) :
    j * (xS - xm) + k * (xS ^ 2 - xm ^ 2) = St * (j + k * (St ^ 2 - 2 * sp * (sp + 1))) := by
  subst exm exS
  ring

/-- At the largest total spin, St = 2sp, the factor St² − 2sp(sp + 1) that multiplies k in the gap formula equals 2sp(sp − 1). -/
theorem biquadratic_gap_factor_at_maximal_total_spin (sp : ℝ) (hsp : 0 < sp) :
    (2 * sp) ^ 2 - 2 * sp * (sp + 1) = 2 * sp * (sp - 1) := by
  ring

/-- For two spins 1, the mean squared total spin M equals 4 at y = 0, whatever the positive ratio k. -/
theorem mean_squared_total_spin_at_zero_inverse_temperature (k : ℝ) (hk : 0 < k) :
    (6 * exp ((-(1 - 3 * k)) * 0) + 30 * exp ((-(3 - 3 * k)) * 0)) / (1 + 3 * exp ((-(1 - 3 * k)) * 0) + 5 * exp ((-(3 - 3 * k)) * 0)) = 4 := by
  norm_num

/-- For two spins 1, the derivative of the mean squared total spin M with respect to y at y = 0 is −(8/3)(1 − k/2). -/
theorem deriv_mean_squared_total_spin_at_zero_inverse_temperature (k : ℝ) (hk : 0 < k) :
    deriv (fun y ↦ (6 * exp ((-(1 - 3 * k)) * y) + 30 * exp ((-(3 - 3 * k)) * y)) / (1 + 3 * exp ((-(1 - 3 * k)) * y) + 5 * exp ((-(3 - 3 * k)) * y))) 0 = (-8) * (1 - k / 2) / 3 := by
  have hder : HasDerivAt (fun y ↦ (6 * exp ((-(1 - 3 * k)) * y) + 30 * exp ((-(3 - 3 * k)) * y)) / (1 + 3 * exp ((-(1 - 3 * k)) * y) + 5 * exp ((-(3 - 3 * k)) * y))) _ 0 :=
    ((((hasDerivAt_id' _).const_mul (-(1 - 3 * k))).exp.const_mul 6).fun_add (((hasDerivAt_id' _).const_mul (-(3 - 3 * k))).exp.const_mul 30)).fun_div (((((hasDerivAt_id' _).const_mul (-(1 - 3 * k))).exp.const_mul 3).const_add 1).fun_add (((hasDerivAt_id' _).const_mul (-(3 - 3 * k))).exp.const_mul 5)) (by positivity)
  rw [hder.deriv]
  simp
  ring

end LevelGapsAndHighTemperatureBehaviour
